import Mathlib

/-!
# Derivatives of the loss terms of a segmented Mach-Zehnder modulator

A Mach-Zehnder modulator, biased at quadrature and treated to first order in the phase, has n equal, adjoining, lumped segments driven with equal amplitude at frequency f. Light crosses one segment in time τ, and the drive falls behind the light by d per segment. In the main lobes of the response, the electrical loss in decibels is (20/ln 10)·[g(πfτ) + G(πfd)], with the transit term g(x) = −ln(sin x / x) and the dephasing term G(x) = −ln(sin(nx)/(n sin x)). The slopes of these terms enter the inference of τ and d from measured losses. In the theorem on G, x means πfd; in the other two, x means πfτ. The segment number n is treated as a positive real number, log is the natural logarithm, and deriv is the derivative with respect to x.
-/

open Real

namespace DerivativesOfTheLossTermsOf

/-- For x = πfd > 0 and n > 0, with sin x and sin(nx) nonzero, the dephasing term G(x) = −ln(sin(nx)/(n sin x)) has the derivative cot x − n cot(nx). -/
theorem dephasing_loss_derivative (x n : ℝ) (hx : 0 < x) (hn : 0 < n) (hne : n * sin x ≠ 0) (hne1 : sin x ≠ 0)
    (hne2 : sin (n * x) ≠ 0) :
    deriv (fun x ↦ -log (sin (n * x) / (n * sin x))) x = cos x / sin x - n * cos (n * x) / sin (n * x) := by
  have hder : HasDerivAt (fun x ↦ -log (sin (n * x) / (n * sin x))) _ x :=
    ((((hasDerivAt_id' _).const_mul n).sin.fun_div ((hasDerivAt_id' _).sin.const_mul n) hne).log (by positivity)).fun_neg
  rw [hder.deriv]
  field_simp
  ring

/-- For x = πfτ > 0 with sin x nonzero, the transit term g(x) = −ln(sin x / x) has the derivative 1/x − cot x. -/
theorem transit_loss_derivative (x : ℝ) (hx : 0 < x) (hne : sin x ≠ 0) :
    deriv (fun x ↦ -log (sin x / x)) x = 1 / x - cos x / sin x := by
  have hder : HasDerivAt (fun x ↦ -log (sin x / x)) _ x :=
    (((hasDerivAt_id' _).sin.fun_div (hasDerivAt_id' _) (by positivity)).log (by positivity)).fun_neg
  rw [hder.deriv]
  field_simp
  ring

/-- For x > 0, the expression sin x − x cos x, the numerator of the transit term's slope 1/x − cot x written over x sin x, has the derivative x sin x. -/
theorem transit_slope_numerator_derivative (x : ℝ) (hx : 0 < x) :
    deriv (fun x ↦ sin x - x * cos x) x = x * sin x := by
  have hder : HasDerivAt (fun x ↦ sin x - x * cos x) _ x :=
    (hasDerivAt_id' _).sin.fun_sub ((hasDerivAt_id' _).fun_mul (hasDerivAt_id' _).cos)
  rw [hder.deriv]
  ring

end DerivativesOfTheLossTermsOf
